import Mathlib

/-!
# Open-ended on-chip RLC line: far-end condition and propagation constant

An on-chip signal wire is modelled as a uniform transmission line of length d, driven at x = 0 and open at x = d, where x is the position along the line. It has frequency-independent resistance rs, loop inductance ls and capacitance cs, each per unit length, no leakage and a resistance-free return, and it starts uncharged. With s the Laplace variable conjugate to time, the telegrapher's equations for voltage V and current I read ∂V/∂x = −(rs + s·ls)·I and ∂I/∂x = −s·cs·V. Hence ∂²V/∂x² = γ²V, with propagation constant γ = √(s·cs·(rs + s·ls)). At the open end I = 0, so ∂V/∂x = 0 there. The flight time is t_f = d·√(ls·cs) and the damping rate is a = rs/(2·ls). In the theorems d, s, rs, ls and cs are real and positive.
-/

open Real

namespace OpenEndedOnChipRlcLine

/-- The voltage profile cosh(γ(d − x)) has zero derivative with respect to x at x = d, as the open end requires. -/
theorem cosh_voltage_profile_has_zero_slope_at_open_end (d s rs ls cs : ℝ) (hd : 0 < d) (hs : 0 < s) (hrs : 0 < rs) (hls : 0 < ls) (hcs : 0 < cs) :
    deriv (fun x ↦ cosh (√(s * cs * (rs + s * ls)) * (d - x))) d = 0 := by
  have hder : HasDerivAt (fun x ↦ cosh (√(s * cs * (rs + s * ls)) * (d - x))) _ d :=
    (((hasDerivAt_id' _).const_sub d).const_mul (√(s * cs * (rs + s * ls)))).cosh
  rw [hder.deriv]
  norm_num

/-- The square of the one-pass propagation exponent γd, written in terms of the flight time t_f and the damping rate a, is (γd)² = t_f²·((s + a)² − a²). -/
theorem propagation_exponent_sq_in_flight_time_and_damping_rate (d s rs ls cs : ℝ) (hd : 0 < d) (hs : 0 < s) (hrs : 0 < rs) (hls : 0 < ls) (hcs : 0 < cs) :
    d ^ 2 * s * cs * (rs + s * ls) = d ^ 2 * ls * cs * ((s + rs / (2 * ls)) ^ 2 - (rs / (2 * ls)) ^ 2) := by
  field_simp
  ring

end OpenEndedOnChipRlcLine
